import Mathlib

/-!
# Radiative fraction and charge dependence in a laser-driven tin corona

A laser drives a flat tin target, and the absorbed energy flux leaves as radiation and as thermal plus kinetic energy of the outflow. The symbol u is the ratio of the flow energy flux to the radiated energy flux, so 1/(1 + u) is the radiative fraction of the absorbed energy.

The corona is a planar, isothermal ideal gas with mean ion charge z. Matter crosses the critical surface at the isothermal sound speed c_s, and the flow flux is 4ρ_c c_s³, where ρ_c is the mass density there. With ρ_c ∝ 1/z and c_s² ∝ z + 1 at fixed temperature, the flow flux depends on the charge through the factor (z + 1)^(3/2)/z. The radiated flux is εσT⁴, with emissivity ε, Stefan–Boltzmann constant σ and temperature T. At fixed T, ε and laser wavelength, u therefore varies with z by the same factor.
-/

open Real

namespace RadiativeFractionAndChargeDependenceIn

/-- For a positive flow-to-radiation ratio u, the derivative of the radiative fraction f = 1/(1 + u) with respect to ln u is −f(1 − f). -/
theorem log_sensitivity_of_radiative_fraction (u : ℝ) (hu : 0 < u) :
    u * deriv (fun u ↦ 1 / (1 + u)) u = (-(1 / (1 + u))) * (1 - 1 / (1 + u)) := by
  have hder : HasDerivAt (fun u ↦ 1 / (1 + u)) _ u :=
    (hasDerivAt_const _ 1).fun_div ((hasDerivAt_id' _).const_add 1) (by positivity)
  rw [hder.deriv]
  field_simp
  ring

/-- For a positive mean ion charge z, the logarithmic derivative of the charge factor (z + 1)^(3/2)/z with respect to ln z is 3z/(2(z + 1)) − 1. -/
theorem log_sensitivity_of_charge_factor (z : ℝ) (hz : 0 < z) :
    z * deriv (fun z ↦ log ((√(z + 1)) ^ 3 / z)) z = 3 * z / (2 * (z + 1)) - 1 := by
  have hder : HasDerivAt (fun z ↦ log ((√(z + 1)) ^ 3 / z)) _ z :=
    (((((hasDerivAt_id' _).add_const 1).sqrt (by positivity)).fun_pow 3).fun_div (hasDerivAt_id' _) (by positivity)).log (by positivity)
  rw [hder.deriv]
  grind

end RadiativeFractionAndChargeDependenceIn
